import Mathlib

/-!
# SiH₃ sticking and dangling-bond coverage during growth of amorphous silicon

SiH₃ radicals grow hydrogenated amorphous silicon on equivalent, independent sites, a fraction θ (the coverage) being dangling bonds. A radical abstracts hydrogen from a passivated site with probability pa, or sticks to a dangling bond, passivating it, with probability ps. With time t and radical flux per site nu, dθ/dt = nu·[pa·(1−θ)−ps·θ]; the steady coverage is θ₀ = pa/(pa+ps). Per incident radical, the sticking probability is s = ps·θ and the loss probability is β = s+pa·(1−θ).

In the relaxation theorem u is the initial coverage; in the last theorem, any coverage. In the activation-energy theorem, y = 1/(k_B·T) at temperature T, and the abstraction probability is pa·exp(−En·y), with prefactor pa and activation energy En. Added hydrogen atoms, with r times the radical flux, abstract with probability qa and passivate dangling bonds with probability qs. All variables are positive.
-/

open Real

namespace SihStickingAndDanglingBondCoverage

/-- The coverage θ(t) = θ₀ + (u − θ₀)·exp(−nu·(pa + ps)·t) satisfies the rate equation dθ/dt = nu·[pa·(1 − θ) − ps·θ] at every positive time. -/
theorem exponential_relaxation_solves_coverage_equation (pa ps u nu t : ℝ) (hpa : 0 < pa) (hps : 0 < ps) (hu : 0 < u) (hnu : 0 < nu) (ht : 0 < t) :
    deriv (fun t ↦ pa / (pa + ps) + (u - pa / (pa + ps)) * exp ((-nu) * (pa + ps) * t)) t = nu * (pa * (1 - (pa / (pa + ps) + (u - pa / (pa + ps)) * exp ((-nu) * (pa + ps) * t))) - ps * (pa / (pa + ps) + (u - pa / (pa + ps)) * exp ((-nu) * (pa + ps) * t))) := by
  have hder : HasDerivAt (fun t ↦ pa / (pa + ps) + (u - pa / (pa + ps)) * exp ((-nu) * (pa + ps) * t)) _ t :=
    (((hasDerivAt_id' _).const_mul ((-nu) * (pa + ps))).exp.const_mul (u - pa / (pa + ps))).const_add (pa / (pa + ps))
  rw [hder.deriv]
  field_simp
  ring

/-- At the steady coverage θ₀, the loss probability is twice the steady sticking probability s₀ = pa·ps/(pa + ps). -/
theorem steady_loss_is_twice_steady_sticking (pa ps : ℝ) (hpa : 0 < pa) (hps : 0 < ps) :
    ps * pa / (pa + ps) + pa * (1 - pa / (pa + ps)) = 2 * pa * ps / (pa + ps) := by
  field_simp
  ring

/-- In a cycle with mean waits of 1/pa arrivals to open a site and 1/ps arrivals to fill it, the share of the wait for filling equals the steady coverage θ₀. -/
theorem filling_share_of_cycle_equals_steady_coverage (pa ps : ℝ) (hpa : 0 < pa) (hps : 0 < ps) :
    1 / ps / (1 / pa + 1 / ps) = pa / (pa + ps) := by
  field_simp
  ring

/-- At fixed ps, the steady sticking probability s₀ satisfies pa·∂(ln s₀)/∂pa = 1 − θ₀. -/
theorem log_sensitivity_of_steady_sticking_to_abstraction (pa ps : ℝ) (hpa : 0 < pa) (hps : 0 < ps) :
    pa * deriv (fun pa ↦ log (pa * ps / (pa + ps))) pa = 1 - pa / (pa + ps) := by
  have hder : HasDerivAt (fun pa ↦ log (pa * ps / (pa + ps))) _ pa :=
    (((hasDerivAt_id' _).mul_const ps).fun_div ((hasDerivAt_id' _).add_const ps) (by positivity)).log (by positivity)
  rw [hder.deriv]
  field_simp

/-- At fixed pa, the steady sticking probability s₀ satisfies ps·∂(ln s₀)/∂ps = θ₀. -/
theorem log_sensitivity_of_steady_sticking_to_dangling_bond_sticking (pa ps : ℝ) (hpa : 0 < pa) (hps : 0 < ps) :
    ps * deriv (fun ps ↦ log (pa * ps / (pa + ps))) ps = pa / (pa + ps) := by
  have hder : HasDerivAt (fun ps ↦ log (pa * ps / (pa + ps))) _ ps :=
    (((hasDerivAt_id' _).const_mul pa).fun_div ((hasDerivAt_id' _).const_add pa) (by positivity)).log (by positivity)
  rw [hder.deriv]
  field_simp
  ring

/-- With abstraction probability pa·exp(−En·y) and temperature-independent ps, the apparent activation energy −d(ln s₀)/dy of the steady sticking probability equals En times the steady fraction of passivated sites at that temperature. -/
theorem apparent_activation_energy_of_steady_sticking (pa ps y En : ℝ) (hpa : 0 < pa) (hps : 0 < ps) (hy : 0 < y) (hEn : 0 < En) :
    -deriv (fun y ↦ log (pa * exp ((-En) * y) * ps / (pa * exp ((-En) * y) + ps))) y = (1 - pa * exp ((-En) * y) / (pa * exp ((-En) * y) + ps)) * En := by
  have hder : HasDerivAt (fun y ↦ log (pa * exp ((-En) * y) * ps / (pa * exp ((-En) * y) + ps))) _ y :=
    (((((hasDerivAt_id' _).const_mul (-En)).exp.const_mul pa).mul_const ps).fun_div ((((hasDerivAt_id' _).const_mul (-En)).exp.const_mul pa).add_const ps) (by positivity)).log (by positivity)
  rw [hder.deriv]
  field_simp
  ring

/-- With atomic hydrogen, the steady coverage (pa + r·qa)/(pa + r·qa + ps + r·qs) is the weighted mean of the coverage θ₀ for radicals alone and the coverage qa/(qa + qs) for hydrogen alone. The weights are pa + ps and r·(qa + qs), respectively. -/
theorem steady_coverage_with_hydrogen_is_weighted_mean (pa ps qa qs r : ℝ) (hpa : 0 < pa) (hps : 0 < ps) (hqa : 0 < qa) (hqs : 0 < qs)
    (hr : 0 < r) :
    (pa + r * qa) / (pa + r * qa + ps + r * qs) = ((pa + ps) * (pa / (pa + ps)) + r * (qa + qs) * (qa / (qa + qs))) / (pa + ps + r * (qa + qs)) := by
  field_simp
  ring

/-- At coverage u, the loss and sticking probabilities of SiH₃ satisfy β − 2s = (pa + ps)·(θ₀ − u), where θ₀ is the steady coverage for radicals alone. -/
theorem loss_minus_twice_sticking_proportional_to_coverage_deficit (pa ps u : ℝ) (hpa : 0 < pa) (hps : 0 < ps) (hu : 0 < u) :
    ps * u + pa * (1 - u) - 2 * ps * u = (pa + ps) * (pa / (pa + ps) - u) := by
  field_simp
  ring

end SihStickingAndDanglingBondCoverage
